import Mathlib

/-!
# Energy release of a straight buckling blister in a compressed film

A thin, isotropic, linearly elastic film under uniform equibiaxial compression has debonded from a rigid substrate along a straight blister with clamped edges. In von Kármán plate theory the blister buckles when the compressive stress q of the bonded film (q > 0) exceeds the critical stress sc = π²/12·Ep·(th/b)². Here th is the film thickness, b the half-width of the blister and Ep = Ey/(1 − nu²) the plane-strain modulus, with Young's modulus Ey and Poisson's ratio nu. These two follow from the first Lamé parameter la and the shear modulus ms. For q > sc, a front advancing steadily at constant width releases on average th/(2·Ep)·(q − sc)² per newly debonded area. In the limit of a wide blister this becomes th·q²/(2·Ep). The bonded film stores the energy (1 − nu)·th·q²/Ey per area.
-/

open Real

namespace EnergyReleaseOfAStraightBuckling

/-- The energy released per area in the wide-blister limit is (1 + nu)/2 times the energy stored per area in the bonded film. Both energies are divided by th·q². -/
theorem wide_blister_release_eq_fraction_of_stored_energy (la ms Ey nu : ℝ) (hla : 0 < la) (hms : 0 < ms)
    (eEy : Ey = ms * (3 * la + 2 * ms) / (la + ms)) (enu : nu = la / (2 * (la + ms))) :
    (1 - nu ^ 2) / (2 * Ey) = (1 + nu) / 2 * (1 - nu) / Ey := by
  subst enu eEy
  field_simp
  ring

/-- The derivative, with respect to the half-width, of the half-width times the front-averaged energy release rate equals th/(2·Ep)·(q − sc)·(q + 3·sc). For a buckled blister this is the energy release rate at each long side when the blister widens symmetrically at fixed stress. -/
theorem deriv_half_width_mul_front_average_eq_side_release_rate (th b Ep q sc : ℝ) (hth : 0 < th) (hb : 0 < b) (hEp : 0 < Ep) (hq : 0 < q)
    (esc : sc = π ^ 2 / 12 * Ep * (th / b) ^ 2) :
    deriv (fun b ↦ b * th / (2 * Ep) * (q - π ^ 2 / 12 * Ep * (th / b) ^ 2) ^ 2) b = th / (2 * Ep) * (q - sc) * (q + 3 * sc) := by
  subst esc
  have hder : HasDerivAt (fun b ↦ b * th / (2 * Ep) * (q - π ^ 2 / 12 * Ep * (th / b) ^ 2) ^ 2) _ b :=
    (((hasDerivAt_id' _).mul_const th).div_const (2 * Ep)).fun_mul ((((((hasDerivAt_const _ th).fun_div (hasDerivAt_id' _) (by positivity)).fun_pow 2).const_mul (π ^ 2 / 12 * Ep)).const_sub q).fun_pow 2)
  rw [hder.deriv]
  grind

end EnergyReleaseOfAStraightBuckling
